import Mathlib

/-!
# Midpoint α in triplet H₂ and the decay constant of the orbital tail

Stretched triplet H₂ is treated in atomic units. Each atom contributes a real orbital with tail amp·exp(−k·r), where r is the distance from its nucleus. These orbitals a and b have overlap ov, and the two same-spin electrons occupy (a ± b)/√(2(1 ± ov)). The internuclear distance is sep, and z is the displacement from the midpoint along the bond axis.

The indicator α = (τ − |∇n|²/(8n))/τ_unif is built from that spin channel's density n, kinetic energy density τ and uniform-gas value τ_unif. With the overlap factor neglected, α at the midpoint is proportional to exp(2·k·sep/3). Midpoint values y1 and y2 of α, at a shorter and a longer internuclear distance differing by dr, therefore give the decay constant k = (3/(2·dr))·ln(y2/y1).
-/

open Real

namespace MidpointInTripletHAndThe

/-- The density formed by summing the squares of the even and odd combinations of the two exponential tails has zero derivative along the bond axis at the midpoint z = 0. -/
theorem axial_density_derivative_vanishes_at_midpoint (k amp sep ov : ℝ) (hk : 0 < k) (hamp : 0 < amp) (hsep : 0 < sep) (hov : 0 < ov)
    (hne : √(2 * (1 - ov)) ≠ 0) :
    deriv (fun z ↦ ((amp * exp ((-k) * (sep / 2 + z)) + amp * exp ((-k) * (sep / 2 - z))) / √(2 * (1 + ov))) ^ 2 + ((amp * exp ((-k) * (sep / 2 + z)) - amp * exp ((-k) * (sep / 2 - z))) / √(2 * (1 - ov))) ^ 2) 0 = 0 := by
  have hder : HasDerivAt (fun z ↦ ((amp * exp ((-k) * (sep / 2 + z)) + amp * exp ((-k) * (sep / 2 - z))) / √(2 * (1 + ov))) ^ 2 + ((amp * exp ((-k) * (sep / 2 + z)) - amp * exp ((-k) * (sep / 2 - z))) / √(2 * (1 - ov))) ^ 2) _ 0 :=
    (((((((hasDerivAt_id' _).const_add (sep / 2)).const_mul (-k)).exp.const_mul amp).fun_add ((((hasDerivAt_id' _).const_sub (sep / 2)).const_mul (-k)).exp.const_mul amp)).div_const (√(2 * (1 + ov)))).fun_pow 2).fun_add (((((((hasDerivAt_id' _).const_add (sep / 2)).const_mul (-k)).exp.const_mul amp).fun_sub ((((hasDerivAt_id' _).const_sub (sep / 2)).const_mul (-k)).exp.const_mul amp)).div_const (√(2 * (1 - ov)))).fun_pow 2)
  rw [hder.deriv]
  ring

/-- At fixed y2 and dr, y1 times the derivative of the inferred decay constant (3/(2·dr))·ln(y2/y1) with respect to y1, that is, its derivative with respect to ln y1, equals −3/(2·dr). -/
theorem decay_constant_sensitivity_to_first_alpha (y1 y2 dr : ℝ) (hy1 : 0 < y1) (hy2 : 0 < y2) (hdr : 0 < dr) :
    y1 * deriv (fun y1 ↦ 3 / (2 * dr) * log (y2 / y1)) y1 = (-3) / (2 * dr) := by
  have hder : HasDerivAt (fun y1 ↦ 3 / (2 * dr) * log (y2 / y1)) _ y1 :=
    (((hasDerivAt_const _ y2).fun_div (hasDerivAt_id' _) (by positivity)).log (by positivity)).const_mul (3 / (2 * dr))
  rw [hder.deriv]
  field_simp
  ring

end MidpointInTripletHAndThe
